import Mathlib

/-!
# Amphoteric dangling bond: relaxation discriminant and neutral fraction at zero correlation energy

An amphoteric dangling bond is one orbital holding zero, one or two electrons (positive, neutral, negative). Identical, independent centres exchange electrons with a reservoir at temperature T and Fermi level E_F.

An empty centre captures each spin at rate c1. A neutral centre emits its electron at rate e1 or captures the opposite spin at rate c2. A negative centre emits each electron at rate e2. The decay rates λ of the charge fractions obey λ² − Aλ + D = 0, with A = 2·c1 + e1 + c2 + 2·e2 and D = 2·c1·c2 + 4·c1·e2 + 2·e1·e2.

Adding the first electron costs E₁, the second E₁ + U, where U is the correlation energy. With x = (E_F − E₁)/kT and Boltzmann's constant k, the equilibrium neutral fraction is f₀ = 1/[1 + exp(−x)/2 + exp(x − U/kT)/2].
-/

open Real

namespace AmphotericDanglingBondRelaxationDiscriminantAnd

/-- For positive capture and emission rates, the discriminant A² − 4D of the equation for the decay rates of the charge fractions equals (2·c1 + e1 − c2 − 2·e2)² + 4·e1·c2. -/
theorem relaxation_discriminant_eq_square_add_rate_product (c1 c2 e1 e2 : ℝ) (hc1 : 0 < c1) (hc2 : 0 < c2) (he1 : 0 < e1) (he2 : 0 < e2) :
    (2 * c1 + e1 + c2 + 2 * e2) ^ 2 - 4 * (2 * c1 * c2 + 4 * c1 * e2 + 2 * e1 * e2) = (2 * c1 + e1 - c2 - 2 * e2) ^ 2 + 4 * e1 * c2 := by
  ring

/-- At U = 0 the expression for the neutral fraction, 1/[1 + exp(−x)/2 + exp(x)/2], equals 2φ(1 − φ), where φ = 1/(1 + exp(−x)) is the Fermi function at the level E₁. -/
theorem neutral_fraction_factorises_at_zero_correlation_energy (x : ℝ) :
    1 / (1 + exp (-x) / 2 + exp x / 2) = 2 * (1 / (1 + exp (-x))) * (1 - 1 / (1 + exp (-x))) := by
  simp only [Real.exp_add, Real.exp_sub, Real.exp_neg]
  field_simp
  ring

end AmphotericDanglingBondRelaxationDiscriminantAnd
